import Mathlib

/-!
# Fields in a depleted drift layer carrying saturated current

A fully depleted planar n-type layer of thickness L and permittivity ep lies between x = 0 and the drain contact at x = L. Its ionised donors have the uniform charge density qn (one symbol, elementary charge times donor density). Electrons cross it towards +x at the constant speed u, with current density of magnitude j, so the net charge density is qn − j/u. The field F is the derivative of the potential with respect to x, which is minus the electric field component along x. Em is the value of F at the drain contact.

For the field of a single charged sheet, sig is its charge per area and s its distance from the plane x = 0. A uniform field −sig·(2s − L)/(2·ep·L), produced by charges outside the layer, cancels the sheet's voltage across the layer.
-/

open Real

namespace FieldsInADepletedDriftLayer

/-- The linear field profile with value Em at the drain contact has the slope that Gauss's law prescribes for the net charge density qn − j/u. -/
theorem deriv_field_eq_neg_charge_density_div_permittivity (x L u j qn ep Em : ℝ) (hx : 0 < x) (hL : 0 < L) (hu : 0 < u) (hj : 0 < j) (hqn : 0 < qn)
    (hep : 0 < ep) (hEm : 0 < Em) :
    deriv (fun x ↦ Em - (j / u - qn) * (L - x) / ep) x = (-(qn - j / u)) / ep := by
  have hder : HasDerivAt (fun x ↦ Em - (j / u - qn) * (L - x) / ep) _ x :=
    ((((hasDerivAt_id' _).const_sub L).const_mul (j / u - qn)).div_const ep).const_sub Em
  rw [hder.deriv]
  ring

/-- On the side x < s, the sheet's own field sig/(2·ep) and the uniform field that cancels its voltage add up to sig·(L − s)/(ep·L). -/
theorem sheet_field_add_uniform_field_left (s L ep sig : ℝ) (hs : 0 < s) (hL : 0 < L) (hep : 0 < ep) (hsig : 0 < sig) :
    sig / (2 * ep) - sig * (2 * s - L) / (2 * ep * L) = sig * (L - s) / (ep * L) := by
  field_simp
  ring

/-- On the side x > s, the sheet's own field −sig/(2·ep) and the same uniform field add up to −sig·s/(ep·L). -/
theorem sheet_field_add_uniform_field_right (s L ep sig : ℝ) (hs : 0 < s) (hL : 0 < L) (hep : 0 < ep) (hsig : 0 < sig) :
    (-sig) / (2 * ep) - sig * (2 * s - L) / (2 * ep * L) = (-sig) * s / (ep * L) := by
  field_simp
  ring

end FieldsInADepletedDriftLayer
